import Mathlib

/-!
# Bounds on the HfO₂ fraction of a phase-separated Hf silicate film

A film is a phase-separated mixture of SiO₂ and HfO₂, with relative permittivities a and b; x is the measured relative permittivity of the mixture and f the volume fraction of HfO₂. The mixture is taken to be statistically isotropic in three dimensions, with isotropic, lossless phases, domains much smaller than the film thickness and a quasi-static response. The Hashin–Shtrikman bounds are a premise for a < b; L is the lower bound on the mixture's permittivity. From these bounds come the lower limit fm and the upper limit fp on f. The factor q rescales all three permittivities together. The partial derivatives of fm with respect to x, a and b are dm, dm1 and dm2; those of fp are dp, dp1 and dp2.
-/

open Real

namespace BoundsOnTheHfoFractionOf

/-- If L is the lower Hashin–Shtrikman bound at HfO₂ fraction f, then f multiplied by (L + 2a)/(L − a) equals (b + 2a)/(b − a). -/
theorem lower_hashin_shtrikman_bound_solved_for_fraction (a b f L : ℝ) (ha : 0 < a) (hb : 0 < b) (hf : 0 < f)
    (hne : 1 / (b - a) + (1 - f) / (3 * a) ≠ 0) (hne1 : b - a ≠ 0) (hne2 : L - a ≠ 0)
    (eL : L = a + f / (1 / (b - a) + (1 - f) / (3 * a))) :
    f * (L + 2 * a) / (L - a) = (b + 2 * a) / (b - a) := by
  subst eL
  grind

/-- Multiplying all three permittivities by the same positive factor leaves the lower limit on the HfO₂ fraction unchanged. -/
theorem lower_fraction_limit_scale_invariant (a b x q fm : ℝ) (ha : 0 < a) (hb : 0 < b) (hx : 0 < x) (hq : 0 < q)
    (hne : (x + 2 * b) * (b - a) ≠ 0) (hne1 : (q * x + 2 * (q * b)) * (q * b - q * a) ≠ 0)
    (efm : fm = 3 * b * (x - a) / ((x + 2 * b) * (b - a))) :
    3 * (q * b) * (q * x - q * a) / ((q * x + 2 * (q * b)) * (q * b - q * a)) = fm := by
  subst efm
  field_simp

/-- Multiplying all three permittivities by the same positive factor leaves the upper limit on the HfO₂ fraction unchanged. -/
theorem upper_fraction_limit_scale_invariant (a b x q fp : ℝ) (ha : 0 < a) (hb : 0 < b) (hx : 0 < x) (hq : 0 < q)
    (hne : (x + 2 * a) * (b - a) ≠ 0) (hne1 : (q * x + 2 * (q * a)) * (q * b - q * a) ≠ 0)
    (efp : fp = (x - a) * (b + 2 * a) / ((x + 2 * a) * (b - a))) :
    (q * x - q * a) * (q * b + 2 * (q * a)) / ((q * x + 2 * (q * a)) * (q * b - q * a)) = fp := by
  subst efp
  field_simp

/-- The derivative of the lower limit on the HfO₂ fraction with respect to the permittivity of the mixture is 3b(a + 2b)/((b − a)(x + 2b)²). -/
theorem deriv_lower_limit_wrt_mixture_permittivity (a b x dm : ℝ) (ha : 0 < a) (hb : 0 < b) (hx : 0 < x)
    (hne : (b - a) * (x + 2 * b) ^ 2 ≠ 0) (hne1 : (x + 2 * b) * (b - a) ≠ 0)
    (edm : dm = 3 * b * (a + 2 * b) / ((b - a) * (x + 2 * b) ^ 2)) :
    deriv (fun x ↦ 3 * b * (x - a) / ((x + 2 * b) * (b - a))) x = dm := by
  subst edm
  have hder : HasDerivAt (fun x ↦ 3 * b * (x - a) / ((x + 2 * b) * (b - a))) _ x :=
    (((hasDerivAt_id' _).sub_const a).const_mul (3 * b)).fun_div (((hasDerivAt_id' _).add_const (2 * b)).mul_const (b - a)) hne1
  rw [hder.deriv]
  field_simp
  ring

/-- The derivative of the upper limit on the HfO₂ fraction with respect to the permittivity of the mixture is 3a(b + 2a)/((b − a)(x + 2a)²). -/
theorem deriv_upper_limit_wrt_mixture_permittivity (a b x dp : ℝ) (ha : 0 < a) (hb : 0 < b) (hx : 0 < x)
    (hne : (b - a) * (x + 2 * a) ^ 2 ≠ 0) (hne1 : (x + 2 * a) * (b - a) ≠ 0)
    (edp : dp = 3 * a * (b + 2 * a) / ((b - a) * (x + 2 * a) ^ 2)) :
    deriv (fun x ↦ (x - a) * (b + 2 * a) / ((x + 2 * a) * (b - a))) x = dp := by
  subst edp
  have hder : HasDerivAt (fun x ↦ (x - a) * (b + 2 * a) / ((x + 2 * a) * (b - a))) _ x :=
    (((hasDerivAt_id' _).sub_const a).mul_const (b + 2 * a)).fun_div (((hasDerivAt_id' _).add_const (2 * a)).mul_const (b - a)) hne1
  rw [hder.deriv]
  field_simp
  ring

/-- The upper limit on the HfO₂ fraction minus the lower limit equals 2(x − a)(b − x)/((x + 2a)(x + 2b)). -/
theorem width_of_fraction_interval (a b x fm fp : ℝ) (ha : 0 < a) (hb : 0 < b) (hx : 0 < x)
    (hne : (x + 2 * b) * (b - a) ≠ 0) (hne1 : (x + 2 * a) * (b - a) ≠ 0)
    (efm : fm = 3 * b * (x - a) / ((x + 2 * b) * (b - a)))
    (efp : fp = (x - a) * (b + 2 * a) / ((x + 2 * a) * (b - a))) :
    fp - fm = 2 * (x - a) * (b - x) / ((x + 2 * a) * (x + 2 * b)) := by
  subst efp efm
  grind

end BoundsOnTheHfoFractionOf
